import Mathlib

/-!
# Integrands for the thermal conductivity plateau of a glass

Phonons of one acoustic branch carry heat in an isotropic oxide glass. Their inverse mean free path is aω + bω⁴, where ω is the angular frequency, the linear term comes from tunnelling systems and the quartic term from Rayleigh scattering. The coefficients a and b do not depend on temperature, and the dispersion is linear.

The symbol u is the frequency ratio ω/ω⁎, where ω⁎ = (a/b)^(1/3) is the frequency at which the two scattering terms are equal. In the high-temperature limit, the heat carried is distributed over u in proportion to u/(1 + u³). The symbol y is the ratio ħω/(k_B T) of phonon energy to thermal energy, so 1/(exp y − 1) is the Bose–Einstein occupation of a mode. The heat capacity of a mode is k_B y² exp y/(exp y − 1)².
-/

open Real

namespace IntegrandsForTheThermalConductivityPlateau

/-- For positive u, the spectral weight u/(1 + u³) of the heat carried in the high-temperature limit equals one third of the difference between (u + 1)/(u² − u + 1) and 1/(u + 1). -/
theorem heat_weight_partial_fractions (u : ℝ) (hu : 0 < u) (hne : u ^ 2 - u + 1 ≠ 0) :
    u / (1 + u ^ 3) = ((u + 1) / (u ^ 2 - u + 1) - 1 / (u + 1)) / 3 := by
  grind

/-- For positive y, the derivative with respect to y of the Bose–Einstein occupation minus 1/y is 1/y² minus the mode heat capacity divided by k_B y². -/
theorem deriv_bose_occupation_sub_inv (y : ℝ) (hy : 0 < y) (hne : exp y - 1 ≠ 0) (hne1 : (exp y - 1) ^ 2 ≠ 0) :
    deriv (fun y ↦ 1 / (exp y - 1) - 1 / y) y = 1 / y ^ 2 - exp y / (exp y - 1) ^ 2 := by
  have hder : HasDerivAt (fun y ↦ 1 / (exp y - 1) - 1 / y) _ y :=
    ((hasDerivAt_const _ 1).fun_div ((hasDerivAt_id' _).exp.sub_const 1) hne).fun_sub ((hasDerivAt_const _ 1).fun_div (hasDerivAt_id' _) (by positivity))
  rw [hder.deriv]
  ring

end IntegrandsForTheThermalConductivityPlateau
